import Mathlib

/-!
# Meyer capacitances and pumped charge density of a long-channel transistor

An n-channel transistor has a long channel, constant mobility, a uniform threshold voltage and total oxide capacitance C. Both channel ends are above threshold. The overdrives u and w are the gate-source and the gate-drain voltage, each minus the threshold voltage. The gate charge balances the stationary channel charge and equals C · 2/3 · (u² + uw + w²)/(u + w). In the Meyer model, its derivatives with respect to u and w are the gate-source and gate-drain capacitances; gd is the gate-drain capacitance divided by C. When the voltages run round a closed loop, charge passes through the gate-source capacitor. dens is this charge per enclosed area in the (u, w) plane, divided by C, for a counterclockwise loop with u on the horizontal axis. The symbol t is the ratio w/u.
-/

open Real

namespace MeyerCapacitancesAndPumpedChargeDensity

/-- The derivative of the gate charge with respect to the drain-end overdrive w, both divided by C, is the gate-drain capacitance gd = 2/3 · (1 − u²/(u + w)²). -/
theorem deriv_gate_charge_eq_gate_drain_capacitance (u w gd : ℝ) (hu : 0 < u) (hw : 0 < w) (egd : gd = 2 / 3 * (1 - u ^ 2 / (u + w) ^ 2)) :
    deriv (fun w ↦ 2 / 3 * (u ^ 2 + u * w + w ^ 2) / (u + w)) w = gd := by
  subst egd
  have hder : HasDerivAt (fun w ↦ 2 / 3 * (u ^ 2 + u * w + w ^ 2) / (u + w)) _ w :=
    (((((hasDerivAt_id' _).const_mul u).const_add (u ^ 2)).fun_add ((hasDerivAt_id' _).fun_pow 2)).const_mul (2 / 3)).fun_div ((hasDerivAt_id' _).const_add u) (by positivity)
  rw [hder.deriv]
  field_simp
  ring

/-- The derivative of the gate-source capacitance, divided by C, with respect to the drain-end overdrive w is −dens, with dens = 4uw/(3(u + w)³). -/
theorem deriv_gate_source_capacitance_eq_neg_pumped_density (u w dens : ℝ) (hu : 0 < u) (hw : 0 < w) (edens : dens = 4 * u * w / (3 * (u + w) ^ 3)) :
    deriv (fun w ↦ 2 / 3 * (1 - w ^ 2 / (u + w) ^ 2)) w = -dens := by
  subst edens
  have hder : HasDerivAt (fun w ↦ 2 / 3 * (1 - w ^ 2 / (u + w) ^ 2)) _ w :=
    ((((hasDerivAt_id' _).fun_pow 2).fun_div (((hasDerivAt_id' _).const_add u).fun_pow 2) (by positivity)).const_sub 1).const_mul (2 / 3)
  rw [hder.deriv]
  field_simp
  ring

/-- The derivative of the gate-drain capacitance, divided by C, with respect to the source-end overdrive u is −dens, with dens = 4uw/(3(u + w)³). -/
theorem deriv_gate_drain_capacitance_eq_neg_pumped_density (u w dens : ℝ) (hu : 0 < u) (hw : 0 < w) (edens : dens = 4 * u * w / (3 * (u + w) ^ 3)) :
    deriv (fun u ↦ 2 / 3 * (1 - u ^ 2 / (u + w) ^ 2)) u = -dens := by
  subst edens
  have hder : HasDerivAt (fun u ↦ 2 / 3 * (1 - u ^ 2 / (u + w) ^ 2)) _ u :=
    ((((hasDerivAt_id' _).fun_pow 2).fun_div (((hasDerivAt_id' _).add_const w).fun_pow 2) (by positivity)).const_sub 1).const_mul (2 / 3)
  rw [hder.deriv]
  field_simp
  ring

/-- At w = t·u, the pumped charge density times u, the area factor for the coordinates u and t, equals 4t/(3(1 + t)³), which does not depend on u. -/
theorem pumped_density_in_ratio_coordinates (u t : ℝ) (hu : 0 < u) (ht : 0 < t) :
    4 * u * (t * u) / (3 * (u + t * u) ^ 3) * u = 4 * t / (3 * (1 + t) ^ 3) := by
  field_simp

end MeyerCapacitancesAndPumpedChargeDensity
